import Mathlib

/-!
# Order in ammonia of methane elimination from the trimethylaluminium–ammonia adduct

Trimethylaluminium M binds ammonia reversibly; the adduct A loses methane alone or assisted by another NH₃. Assume mass action in a uniform ideal gas at fixed temperature and volume.

Partial pressures: p (free ammonia), mon (M), adu (A), Pt = mon+adu. Rate constants: k₊ (association), d (dissociation), q1 (unimolecular elimination), q2 (assisted elimination). Set u = k₊·p, ke = q1+q2·p, Ks = k₊/d, x = Ks·p, b = q2/(q1·Ks). Then mon and adu change at rates −u·mon+d·adu and u·mon−(d+ke)·adu.

Under pre-equilibrium (elimination much slower than exchange), the bound fraction adu/Pt is φ = x/(1+x), and the methane rate is r = ke·φ·Pt. An order is the log-log slope of r against ammonia pressure. Both ff and y denote bound fractions, except in the last theorem, where ff is the assisted share q2·p/ke.
-/

open Real

namespace OrderInAmmoniaOfMethaneElimination

/-- The quotient-rule expression for the time derivative of the bound fraction f = adu/(mon + adu), with the rate equations inserted, equals g(f) = u − (u + d)·f − ke·f·(1 − f). It contains mon and adu only through f. -/
theorem bound_fraction_rate_from_quotient_rule (u d ke mon adu : ℝ) (hu : 0 < u) (hd : 0 < d) (hke : 0 < ke) (hmon : 0 < mon)
    (hadu : 0 < adu) :
    ((u * mon - (d + ke) * adu) * (mon + adu) - adu * ((-u) * mon + d * adu + (u * mon - (d + ke) * adu))) / (mon + adu) ^ 2 = u - (u + d) * (adu / (mon + adu)) - ke * (adu / (mon + adu)) * (1 - adu / (mon + adu)) := by
  field_simp
  ring

/-- For the rate of change of the bound fraction, g(f) = u − (u + d + ke)·f + ke·f², the difference g(ff) − g(y) equals −(ff − y) times u + d + ke − ke·(ff + y). -/
theorem bound_fraction_rate_difference_factorises (u d ke y ff : ℝ) (hu : 0 < u) (hd : 0 < d) (hke : 0 < ke) (hy : 0 < y) (hff : 0 < ff) :
    u - (u + d + ke) * ff + ke * ff ^ 2 - (u - (u + d + ke) * y + ke * y ^ 2) = (-(ff - y)) * (u + d + ke - ke * (ff + y)) := by
  ring

/-- The ratio ke/(u + d) of elimination to exchange is the mean of q1/d and q2/k₊ with weights 1 − φ and φ, where k₊ = Ks·d and φ = Ks·p/(1 + Ks·p). -/
theorem elimination_to_exchange_ratio_is_weighted_mean (p Ks q1 q2 d : ℝ) (hp : 0 < p) (hKs : 0 < Ks) (hq1 : 0 < q1) (hq2 : 0 < q2) (hd : 0 < d) :
    (q1 + q2 * p) / (Ks * d * p + d) = 1 / (1 + Ks * p) * q1 / d + Ks * p / (1 + Ks * p) * q2 / (Ks * d) := by
  field_simp
  ring

/-- At fixed total Pt of unreacted aluminium, the pre-equilibrium rate has order 1/(1 + Ks·p) + q2·p/(q1 + q2·p) in free ammonia. -/
theorem order_in_free_ammonia_at_fixed_total_aluminium (p Ks q1 q2 Pt : ℝ) (hp : 0 < p) (hKs : 0 < Ks) (hq1 : 0 < q1) (hq2 : 0 < q2)
    (hPt : 0 < Pt) :
    p * deriv (fun p ↦ log (Pt * (q1 + q2 * p) * Ks * p / (1 + Ks * p))) p = 1 / (1 + Ks * p) + q2 * p / (q1 + q2 * p) := by
  have hder : HasDerivAt (fun p ↦ log (Pt * (q1 + q2 * p) * Ks * p / (1 + Ks * p))) _ p :=
    (((((((hasDerivAt_id' _).const_mul q2).const_add q1).const_mul Pt).mul_const Ks).fun_mul (hasDerivAt_id' _)).fun_div (((hasDerivAt_id' _).const_mul Ks).const_add 1) (by positivity)).log (by positivity)
  rw [hder.deriv]
  field_simp
  ring

/-- At fixed monomer pressure mon, the pre-equilibrium rate (q1 + q2·p)·Ks·p·mon has an order in free ammonia equal to 1 plus the assisted share q2·p/(q1 + q2·p). -/
theorem order_in_free_ammonia_at_fixed_monomer (p Ks q1 q2 mon : ℝ) (hp : 0 < p) (hKs : 0 < Ks) (hq1 : 0 < q1) (hq2 : 0 < q2)
    (hmon : 0 < mon) :
    p * deriv (fun p ↦ log ((q1 + q2 * p) * Ks * p * mon)) p = 1 + q2 * p / (q1 + q2 * p) := by
  have hder : HasDerivAt (fun p ↦ log ((q1 + q2 * p) * Ks * p * mon)) _ p :=
    ((((((hasDerivAt_id' _).const_mul q2).const_add q1).mul_const Ks).fun_mul (hasDerivAt_id' _)).mul_const mon).log (by positivity)
  rw [hder.deriv]
  field_simp
  ring

/-- The logarithmic slope of x·(1 + b·x)/(1 + x), the pre-equilibrium rate at fixed Pt up to a constant factor, is the order n in free ammonia. It satisfies n − 1 = (b − 1)·x/((1 + x)·(1 + b·x)). -/
theorem deviation_from_first_order_in_free_ammonia (x b : ℝ) (hx : 0 < x) (hb : 0 < b) :
    x * deriv (fun x ↦ log (x * (1 + b * x) / (1 + x))) x - 1 = (b - 1) * x / ((1 + x) * (1 + b * x)) := by
  have hder : HasDerivAt (fun x ↦ log (x * (1 + b * x) / (1 + x))) _ x :=
    (((hasDerivAt_id' _).fun_mul (((hasDerivAt_id' _).const_mul b).const_add 1)).fun_div ((hasDerivAt_id' _).const_add 1) (by positivity)).log (by positivity)
  rw [hder.deriv]
  field_simp
  ring

/-- At x = 1/√b, the order in free ammonia at fixed Pt, 1/(1 + x) + b·x/(1 + b·x), takes the value 2√b/(1 + √b). -/
theorem order_in_free_ammonia_at_inverse_sqrt_b (b : ℝ) (hb : 0 < b) :
    1 / (1 + 1 / √b) + b * (1 / √b) / (1 + b * (1 / √b)) = 2 * √b / (1 + √b) := by
  grind

/-- The expression (1 − φ + ff)·(1 + Ks·Pt·(1 − φ))/(1 + Ks·Pt·(1 − φ)²) for the initial-rate order in supplied (free plus bound) ammonia, with ff the assisted share, is evaluated at a supply equal to Pt, where Ks·Pt = x·(1 + x). With 1 − φ = 1/(1 + x), it equals (1 + x)·(1 + ff·(1 + x))/(1 + 2x). -/
theorem order_in_supplied_ammonia_at_equimolar_supply (x ff : ℝ) (hx : 0 < x) (hff : 0 < ff) :
    (1 / (1 + x) + ff) * (1 + x * (1 + x) / (1 + x)) / (1 + x * (1 + x) / (1 + x) ^ 2) = (1 + x) * (1 + ff * (1 + x)) / (1 + 2 * x) := by
  field_simp
  ring

end OrderInAmmoniaOfMethaneElimination
